import Mathlib

/-!
# Areal cell density of a layered memory array with tapered holes

A three-dimensional memory array has N identical layers, crossed by circular vertical holes that hold one cell per layer. The holes widen towards the top with a straight sidewall and stand on a square lattice. Their bottom diameter is fixed, and a wall of given minimum thickness must remain between nearest neighbours at every height. The smallest permitted centre-to-centre distance, the pitch, is then a + b·N. Here a is the bottom diameter plus the minimum wall thickness, and b = 2h·tan θ is the pitch added by each layer, with h the height of one layer and θ the sidewall angle measured from the vertical. The areal cell density is N/(a + b·N)², with N treated as a positive real number. The symbol x is the layer count in units of a/b, so N = x·a/b.
-/

open Real

namespace ArealCellDensityOfALayered

/-- The derivative of the areal cell density with respect to the layer count N is (a − b·N)/(a + b·N)³. -/
theorem deriv_cell_density_wrt_layer_count (N a b : ℝ) (hN : 0 < N) (ha : 0 < a) (hb : 0 < b) :
    deriv (fun N ↦ N / (a + b * N) ^ 2) N = (a - b * N) / (a + b * N) ^ 3 := by
  have hder : HasDerivAt (fun N ↦ N / (a + b * N) ^ 2) _ N :=
    (hasDerivAt_id' _).fun_div ((((hasDerivAt_id' _).const_mul b).const_add a).fun_pow 2) (by positivity)
  rw [hder.deriv]
  field_simp
  ring

/-- With a/b layers, the areal cell density is 1/(4ab). -/
theorem cell_density_at_a_div_b_layers (a b : ℝ) (ha : 0 < a) (hb : 0 < b) :
    a / b / (a + b * (a / b)) ^ 2 = 1 / (4 * a * b) := by
  field_simp
  ring

/-- The area per hole, (a + b·N)², equals the square of a − b·N plus 4abN. -/
theorem area_per_hole_eq_square_add_four_mul (N a b : ℝ) (hN : 0 < N) (ha : 0 < a) (hb : 0 < b) :
    (a + b * N) ^ 2 = (a - b * N) ^ 2 + 4 * a * b * N := by
  ring

/-- With x·a/b layers, the ratio of the areal cell density to 1/(4ab) is 4x/(1 + x)². -/
theorem relative_cell_density_eq (a b x : ℝ) (ha : 0 < a) (hb : 0 < b) (hx : 0 < x) :
    4 * a * b * (x * a / b / (a + b * (x * a / b)) ^ 2) = 4 * x / (1 + x) ^ 2 := by
  field_simp

/-- The relative cell density 4x/(1 + x)² falls short of 1 by ((1 − x)/(1 + x))². -/
theorem relative_density_loss_eq_square (x : ℝ) (hx : 0 < x) :
    1 - 4 * x / (1 + x) ^ 2 = ((1 - x) / (1 + x)) ^ 2 := by
  field_simp
  ring

/-- When the cell densities with N + 1 and with N layers are subtracted over the product of their areas per hole, the numerator is a² − b²·N(N + 1). -/
theorem added_layer_density_difference_numerator (N a b : ℝ) (hN : 0 < N) (ha : 0 < a) (hb : 0 < b) :
    (N + 1) * (a + b * N) ^ 2 - N * (a + b * N + b) ^ 2 = a ^ 2 - b ^ 2 * N * (N + 1) := by
  ring

/-- At fixed N and b, the logarithmic derivative of the cell density with respect to ln a is −2a/(a + b·N). -/
theorem log_density_sensitivity_to_taper_free_pitch (N a b : ℝ) (hN : 0 < N) (ha : 0 < a) (hb : 0 < b) :
    a * deriv (fun a ↦ log (N / (a + b * N) ^ 2)) a = (-2) * a / (a + b * N) := by
  have hder : HasDerivAt (fun a ↦ log (N / (a + b * N) ^ 2)) _ a :=
    ((hasDerivAt_const _ N).fun_div (((hasDerivAt_id' _).add_const (b * N)).fun_pow 2) (by positivity)).log (by positivity)
  rw [hder.deriv]
  field_simp
  ring

/-- At fixed N and a, the logarithmic derivative of the cell density with respect to ln b is −2bN/(a + b·N). -/
theorem log_density_sensitivity_to_pitch_per_layer (N a b : ℝ) (hN : 0 < N) (ha : 0 < a) (hb : 0 < b) :
    b * deriv (fun b ↦ log (N / (a + b * N) ^ 2)) b = (-2) * b * N / (a + b * N) := by
  have hder : HasDerivAt (fun b ↦ log (N / (a + b * N) ^ 2)) _ b :=
    ((hasDerivAt_const _ N).fun_div ((((hasDerivAt_id' _).mul_const N).const_add a).fun_pow 2) (by positivity)).log (by positivity)
  rw [hder.deriv]
  field_simp
  ring

end ArealCellDensityOfALayered
